import Mathlib

/-!
# Work of Formation of a Crystal Nucleus in an Amorphous Film

A spherical crystal nucleus of radius r forms inside an amorphous semiconductor film at fixed temperature and pressure. W is its work of formation, the Gibbs free energy of the film with the nucleus minus that without it. The interfacial free energy per area is s. The chemical potential of an atom in the amorphous phase minus that in the crystal is u, the volume per atom in the crystal is w, and d = u/w is the driving free energy per volume of crystal. The interface is sharp, s and d do not depend on r, strain energy is zero, and the number of atoms is treated as continuous. Two radii occur: the critical radius 2s/d = 2sw/u, where W has its maximum, and the larger radius 3s/d = 3sw/u, called the zero-work radius here.
-/

open Real

namespace WorkOfFormationOfACrystal

/-- The work of formation, a negative volume term plus a positive surface term, equals the surface free energy 4πr²s times the factor 1 − rd/(3s). -/
theorem work_of_formation_eq_surface_term_mul_factor (r s d W : ℝ) (hr : 0 < r) (hs : 0 < s) (hd : 0 < d)
    (eW : W = (-(4 * π / 3)) * r ^ 3 * d + 4 * π * r ^ 2 * s) :
    W = 4 * π * r ^ 2 * s * (1 - r * d / (3 * s)) := by
  subst eW
  field_simp
  ring

/-- At the radius 3s/d the volume term and the surface term cancel, so the work of formation is zero. -/
theorem work_of_formation_zero_at_three_s_div_d (s d : ℝ) (hs : 0 < s) (hd : 0 < d) :
    (-(4 * π / 3)) * (3 * s / d) ^ 3 * d + 4 * π * (3 * s / d) ^ 2 * s = 0 := by
  field_simp
  ring

/-- A nucleus of the critical radius 2sw/u contains 32πs³w²/(3u³) atoms. -/
theorem atom_number_at_critical_radius (s u w : ℝ) (hs : 0 < s) (hu : 0 < u) (hw : 0 < w) :
    4 * π / 3 * (2 * s * w / u) ^ 3 / w = 32 * π * s ^ 3 * w ^ 2 / (3 * u ^ 3) := by
  field_simp
  ring

/-- At the critical radius 2s/d the work of formation is 16πs³/(3d²). -/
theorem work_of_formation_at_critical_radius (s d : ℝ) (hs : 0 < s) (hd : 0 < d) :
    (-(4 * π / 3)) * (2 * s / d) ^ 3 * d + 4 * π * (2 * s / d) ^ 2 * s = 16 * π * s ^ 3 / (3 * d ^ 2) := by
  field_simp
  ring

/-- One third of the surface free energy of a nucleus of the critical radius 2s/d is 16πs³/(3d²). -/
theorem third_of_surface_energy_at_critical_radius (s d : ℝ) (hs : 0 < s) (hd : 0 < d) :
    4 * π * (2 * s / d) ^ 2 * s / 3 = 16 * π * s ^ 3 / (3 * d ^ 2) := by
  ring

/-- For a nucleus of 32πs³w²/(3u³) atoms, the number at the critical radius, half the driving free energy of all its atoms is 16πs³/(3(u/w)²). -/
theorem half_of_volume_gain_at_critical_radius (s u w : ℝ) (hs : 0 < s) (hu : 0 < u) (hw : 0 < w) :
    32 * π * s ^ 3 * w ^ 2 / (3 * u ^ 3) * u / 2 = 16 * π * s ^ 3 / (3 * (u / w) ^ 2) := by
  field_simp
  ring

/-- A nucleus of the zero-work radius 3sw/u contains 36πs³w²/u³ atoms. -/
theorem atom_number_at_zero_work_radius (s u w : ℝ) (hs : 0 < s) (hu : 0 < u) (hw : 0 < w) :
    4 * π / 3 * (3 * s * w / u) ^ 3 / w = 36 * π * s ^ 3 * w ^ 2 / u ^ 3 := by
  field_simp
  ring

/-- One third of the surface free energy of a nucleus of the zero-work radius 3s/d is 12πs³/d². -/
theorem third_of_surface_energy_at_zero_work_radius (s d : ℝ) (hs : 0 < s) (hd : 0 < d) :
    4 * π * (3 * s / d) ^ 2 * s / 3 = 12 * π * s ^ 3 / d ^ 2 := by
  ring

/-- For a nucleus of 36πs³w²/u³ atoms, the number at the zero-work radius, half the driving free energy of all its atoms is 18πs³/(u/w)². -/
theorem half_of_volume_gain_at_zero_work_radius (s u w : ℝ) (hs : 0 < s) (hu : 0 < u) (hw : 0 < w) :
    36 * π * s ^ 3 * w ^ 2 / u ^ 3 * u / 2 = 18 * π * s ^ 3 / (u / w) ^ 2 := by
  field_simp
  ring

end WorkOfFormationOfACrystal
